import Mathlib

/-!
# Yield of two stacked wafers with spatially varying die yield

Two wafers are bonded without selecting dies by test results. At each site the two dies are good or bad independently, a stack is good exactly when both are good, and bonding adds no failures. The stack yield, the expected fraction of good stacks, is then the site average of the product of the two joined dies' probabilities of being good.

The symbols p1, p2, p3, p4 are these probabilities (the yield map) for the first wafer at sites 1 to 4, and r1, r2, r3, r4 those for the second, each in its wafer's own coordinates. With three sites, (p1 + p2 + p3)/3 is the first wafer's mean yield and 3·p1/(p1 + p2 + p3) − 1 its relative deviation at site 1. Face-to-back bonding joins equally numbered sites. Face-to-face bonding joins mirror sites: with four sites, 1 ↔ 2 and 3 ↔ 4.
-/

open Real

namespace YieldOfTwoStackedWafersWith

/-- For two wafers with three sites and positive yield maps, joined at equally numbered sites, the site average of the product of the maps equals the product of the mean yields times a gain. The gain is 1 plus the site average of the product of the two relative deviations. -/
theorem three_site_stack_yield_eq_product_of_mean_yields_times_gain (p1 p2 p3 r1 r2 r3 : ℝ) (hp1 : 0 < p1) (hp2 : 0 < p2) (hp3 : 0 < p3) (hr1 : 0 < r1)
    (hr2 : 0 < r2) (hr3 : 0 < r3) :
    (p1 * r1 + p2 * r2 + p3 * r3) / 3 = (p1 + p2 + p3) / 3 * ((r1 + r2 + r3) / 3) * (1 + ((3 * p1 / (p1 + p2 + p3) - 1) * (3 * r1 / (r1 + r2 + r3) - 1) + (3 * p2 / (p1 + p2 + p3) - 1) * (3 * r2 / (r1 + r2 + r3) - 1) + (3 * p3 / (p1 + p2 + p3) - 1) * (3 * r3 / (r1 + r2 + r3) - 1)) / 3) := by
  field_simp
  ring

/-- For two wafers with four sites in two mirror pairs, joined face to face, the site average of the product of the joined yields equals the average product of the maps' even parts minus the average product of their odd parts. The even and odd parts are half the sum and half the difference of a map's values on a mirror pair. -/
theorem four_site_face_to_face_yield_eq_even_minus_odd_products (p1 p2 p3 p4 r1 r2 r3 r4 : ℝ) (hp1 : 0 < p1) (hp2 : 0 < p2) (hp3 : 0 < p3) (hp4 : 0 < p4)
    (hr1 : 0 < r1) (hr2 : 0 < r2) (hr3 : 0 < r3) (hr4 : 0 < r4) :
    (p1 * r2 + p2 * r1 + p3 * r4 + p4 * r3) / 4 = ((p1 + p2) * (r1 + r2) / 4 + (p3 + p4) * (r3 + r4) / 4) / 2 - ((p1 - p2) * (r1 - r2) / 4 + (p3 - p4) * (r3 - r4) / 4) / 2 := by
  ring

end YieldOfTwoStackedWafersWith
